import Mathlib

/-!
# Steklov modes in the thermal resistance of a cooled package

A package with temperature-independent conductivity loses heat to ambient through part of its surface, with uniform cooling coefficient hh. Its thermal resistance is expanded in Steklov modes φ, which are source-free and satisfy k ∂φ/∂n = s φ on the cooled surface, with n the outward normal and s the eigenvalue. The modes are normalised so that φ² integrates to 1 over that surface. A non-constant mode contributes b²/(hh + s), where b is the mean of φ weighted by the heat source.

In a two-patch network, a source node feeds two cooled patches, each of area a, through the thermal conductances G1 and G2. In a homogeneous rectangular base, k is the conductivity, t the thickness, z the distance from the cooled face, and lam the lateral wavenumber of a mode.
-/

open Real

namespace SteklovModesInTheThermalResistance

/-- The derivative of a mode's resistance contribution b²/(hh + s) with respect to the cooling coefficient hh is −b²/(hh + s)². -/
theorem deriv_steklov_term_wrt_cooling_coefficient (hh b s : ℝ) (hhh : 0 < hh) (hb : 0 < b) (hs : 0 < s) :
    deriv (fun hh ↦ b ^ 2 / (hh + s)) hh = (-b ^ 2) / (hh + s) ^ 2 := by
  have hder : HasDerivAt (fun hh ↦ b ^ 2 / (hh + s)) _ hh :=
    (hasDerivAt_const _ (b ^ 2)).fun_div ((hasDerivAt_id' _).add_const s) (by positivity)
  rw [hder.deriv]
  ring

/-- For two patches held at ambient temperature, the squared flux density per unit power, summed with weight a, exceeds the reciprocal of the total area 2a by (G1 − G2)²/(2a(G1 + G2)²). -/
theorem two_patch_squared_flux_minus_inverse_area (a G1 G2 : ℝ) (ha : 0 < a) (hG1 : 0 < G1) (hG2 : 0 < G2) :
    (G1 ^ 2 + G2 ^ 2) / (a * (G1 + G2) ^ 2) - 1 / (2 * a) = (G1 - G2) ^ 2 / (2 * a * (G1 + G2) ^ 2) := by
  field_simp
  ring

/-- At the cooled face z = 0, the conductivity times the outward normal derivative of the mode profile cosh(lam (t − z))/cosh(lam t) equals k lam tanh(lam t). -/
theorem conductivity_times_normal_deriv_at_cooled_face (lam k t : ℝ) (hlam : 0 < lam) (hk : 0 < k) (ht : 0 < t) :
    (-k) * deriv (fun z ↦ cosh (lam * (t - z)) / cosh (lam * t)) 0 = k * lam * tanh (lam * t) := by
  have hder : HasDerivAt (fun z ↦ cosh (lam * (t - z)) / cosh (lam * t)) _ 0 :=
    (((hasDerivAt_id' _).const_sub t).const_mul lam).cosh.div_const (cosh (lam * t))
  rw [hder.deriv]
  simp only [Real.sinh_eq, Real.cosh_eq, Real.tanh_eq_sinh_div_cosh]
  field_simp
  ring

end SteklovModesInTheThermalResistance
